import Mathlib

/-!
# Gap and intersite self-energy of the half-filled Hubbard dimer

The Hubbard dimer has two equivalent sites with one orbital each, at energy zero. Electrons hop with amplitude −t and repel on the same site with energy U (t, U > 0). It holds two electrons at zero temperature.

The following results are taken as given. With cc = √(U² + 16t²), the two-electron ground-state energy is E0 = (U − cc)/2. The lowest one-electron energy is −t, and the lowest three-electron energy is U − t. At energy z, here real, the bonding and antibonding self-energies, relative to hopping alone, are Sigb = U/2 + (U²/4)/(z − U/2 − 3t) and Siga = U/2 + (U²/4)/(z − U/2 + 3t).

Gap denotes cc − 2t, the closed form of the gap between electron addition and removal energies. Sig12 denotes (3tU²/4)/((z − U/2)² − 9t²), the closed form of the self-energy between the two sites.
-/

open Real

namespace GapAndIntersiteSelfEnergyOf

/-- The lowest addition energy U − t − E0 minus the highest removal energy E0 + t equals the gap cc − 2t. -/
theorem addition_minus_removal_energy_eq_gap (t U cc E0 Gap : ℝ) (ht : 0 < t) (hU : 0 < U) (ecc : cc = √(U ^ 2 + 16 * t ^ 2))
    (eE0 : E0 = (U - cc) / 2) (eGap : Gap = cc - 2 * t) :
    U - t - E0 - (E0 + t) = Gap := by
  subst eGap eE0 ecc
  ring

/-- For positive z away from the poles U/2 ± 3t, half the difference between the bonding and antibonding self-energies, (Sigb − Siga)/2, equals the intersite self-energy (3tU²/4)/((z − U/2)² − 9t²). -/
theorem half_difference_of_self_energies_eq_intersite (t U z Sig12 Siga Sigb : ℝ) (ht : 0 < t) (hU : 0 < U) (hz : 0 < z)
    (hne : (z - U / 2) ^ 2 - 9 * t ^ 2 ≠ 0) (hne1 : z - U / 2 + 3 * t ≠ 0)
    (hne2 : z - U / 2 - 3 * t ≠ 0)
    (eSig12 : Sig12 = 3 * t * U ^ 2 / 4 / ((z - U / 2) ^ 2 - 9 * t ^ 2))
    (eSiga : Siga = U / 2 + U ^ 2 / 4 / (z - U / 2 + 3 * t))
    (eSigb : Sigb = U / 2 + U ^ 2 / 4 / (z - U / 2 - 3 * t)) :
    (Sigb - Siga) / 2 = Sig12 := by
  subst eSigb eSiga eSig12
  grind

/-- At fixed U, the derivative of the gap √(U² + 16t²) − 2t with respect to t is 16t/cc − 2. -/
theorem gap_derivative_with_respect_to_hopping (t U cc : ℝ) (ht : 0 < t) (hU : 0 < U) (ecc : cc = √(U ^ 2 + 16 * t ^ 2)) :
    deriv (fun t ↦ √(U ^ 2 + 16 * t ^ 2) - 2 * t) t = 16 * t / cc - 2 := by
  subst ecc
  have hder : HasDerivAt (fun t ↦ √(U ^ 2 + 16 * t ^ 2) - 2 * t) _ t :=
    (((((hasDerivAt_id' _).fun_pow 2).const_mul 16).const_add (U ^ 2)).sqrt (by positivity)).fun_sub ((hasDerivAt_id' _).const_mul 2)
  rw [hder.deriv]
  ring

end GapAndIntersiteSelfEnergyOf
